import Mathlib

/-!
# Damped recipe moves in run-to-run process control

After each run of a process, the recipe is moved to bring the output back to target, and the move acts fully on the next run. Without moves, the deviation from target is a disturbance z with zₜ₊₁ = zₜ + aₜ₊₁ − (1 − lm)aₜ, where the a are independent shocks of mean zero. The cost per run is the squared deviation plus r times the squared output effect of the move.

p is the deviation predicted for the next run without a new move, v is the output effect of the move, and g is the fraction in the rule v = −g·p. In terms of the measured deviations e, this rule reads vₜ = −lm·g·eₜ + (1 − lm)(1 − g)vₜ₋₁. B is a positive real number standing for the delay by one run in transfer functions.
-/

open Real

namespace DampedRecipeMovesInRunTo

/-- For a positive cost weight r, the correction fraction G = 2/(1 + √(1 + 4r)) satisfies rG² = 1 − G. -/
theorem damping_fraction_satisfies_quadratic (r : ℝ) (hr : 0 < r) :
    r * (2 / (1 + √(1 + 4 * r))) ^ 2 = 1 - 2 / (1 + √(1 + 4 * r)) := by
  grind

/-- With the cost weight r = (1 − g)/g², the squared predicted deviation after the move plus r·v² equals (p + v/g)² plus a multiple of the difference between the squared predictions before and after the move. The multiple is (1 − g)/g. -/
theorem run_cost_eq_square_add_prediction_difference (g p v : ℝ) (hg : 0 < g) :
    (p + v) ^ 2 + (1 - g) / g ^ 2 * v ^ 2 = (p + v / g) ^ 2 + (1 - g) / g * (p ^ 2 - (p + v) ^ 2) := by
  field_simp
  ring

/-- When each move is computed from the latest deviation and the previous move, the transfer function from the shocks to the deviation equals 1 + (1 − g)·lm·B/(1 − (1 − g)B), provided the closed-loop denominator and 1 − (1 − g)B are nonzero. -/
theorem closed_loop_shock_to_deviation_transfer (g B lm : ℝ) (hg : 0 < g) (hB : 0 < B) (hlm : 0 < lm)
    (hne : (1 - B) * (1 - (1 - lm) * (1 - g) * B) + lm * g * B ≠ 0)
    (hne1 : 1 - (1 - g) * B ≠ 0) :
    (1 - (1 - lm) * B) * (1 - (1 - lm) * (1 - g) * B) / ((1 - B) * (1 - (1 - lm) * (1 - g) * B) + lm * g * B) = 1 + (1 - g) * lm * B / (1 - (1 - g) * B) := by
  grind

end DampedRecipeMovesInRunTo
